import Mathlib

/-!
# False charge and secant capacitance of an abrupt p⁺n junction

A one-sided abrupt p⁺n junction in the depletion approximation has reverse bias v, built-in potential ph and zero-bias capacitance cz. With u = √(1 + v/ph) the depletion width relative to zero bias, v = ph(u² − 1) and the charge is q = 2·cz·ph·(u − 1). The symbols uo and un are u before and after a voltage change: one step, or a whole sweep from zero bias.

The capacitance rule (backward Euler) counts each step's charge as the final capacitance times the voltage change. On a cycle from zero bias to a turning point and back over the same levels, in n equal steps of size δv each way, it counts a false net charge δv·(turning-point capacitance − cz). This expression and the junction law are premises. The symbols v, ph, cz, un, uo and n denote positive reals.
-/

open Real

namespace FalseChargeAndSecantCapacitanceOf

/-- At positive reverse bias v, the junction capacitance, the derivative of the charge 2·cz·ph·(√(1 + v/ph) − 1) with respect to v, equals cz/√(1 + v/ph), that is cz/u. -/
theorem junction_capacitance_eq_deriv_charge (v ph cz : ℝ) (hv : 0 < v) (hph : 0 < ph) (hcz : 0 < cz) :
    deriv (fun v ↦ 2 * cz * ph * (√(1 + v / ph) - 1)) v = cz / √(1 + v / ph) := by
  have hder : HasDerivAt (fun v ↦ 2 * cz * ph * (√(1 + v / ph) - 1)) _ v :=
    (((((hasDerivAt_id' _).div_const ph).const_add 1).sqrt (by positivity)).sub_const 1).const_mul (2 * cz * ph)
  rw [hder.deriv]
  field_simp

/-- For a cycle between zero bias and relative depletion width un, the false charge, taken as the voltage step ph(un² − 1)/n times the capacitance difference cz/un − cz, is divided by the nonzero true charge of one sweep, 2·cz·ph·(un − 1). The ratio is −(un² − 1)/(2·n·un). -/
theorem false_charge_over_swept_charge (ph cz un n : ℝ) (hph : 0 < ph) (hcz : 0 < cz) (hun : 0 < un) (hn : 0 < n)
    (hne : 2 * cz * ph * (un - 1) ≠ 0) :
    ph * (un ^ 2 - 1) / n * (cz / un - cz) / (2 * cz * ph * (un - 1)) = (-(un ^ 2 - 1)) / (2 * n * un) := by
  grind

/-- For a step from uo to un with nonzero voltage change, the secant capacitance, the change in junction charge divided by the change in voltage, equals 2·cz/(un + uo). -/
theorem secant_capacitance_of_junction (ph cz un uo : ℝ) (hph : 0 < ph) (hcz : 0 < cz) (hun : 0 < un) (huo : 0 < uo)
    (hne : ph * (un ^ 2 - uo ^ 2) ≠ 0) :
    2 * cz * ph * (un - uo) / (ph * (un ^ 2 - uo ^ 2)) = 2 * cz / (un + uo) := by
  grind

/-- The harmonic mean of the capacitances cz/un and cz/uo at the two ends of a step equals 2·cz/(un + uo), the expression for the secant capacitance. -/
theorem harmonic_mean_of_endpoint_capacitances (cz un uo : ℝ) (hcz : 0 < cz) (hun : 0 < un) (huo : 0 < uo) :
    2 / (un / cz + uo / cz) = 2 * cz / (un + uo) := by
  field_simp

end FalseChargeAndSecantCapacitanceOf
